import Mathlib

/-!
# Bond-pair coupling, gap and pair energy from two values of the Hylleraas functional

In a bond-pair model of ethane, a trial first-order wavefunction is a real amplitude x times the determinant in which both electrons of one bond move to its antibonding orbital. The Hylleraas functional is then the parabola j(x) = 2Kx + Dx², written jx. The coupling K > 0 is the exchange integral of the two orbitals, and the gap D > 0 is twice their energy difference. The pair energy is −K²/D.

With a step s0 > 0, p1 = j(−s0) and p2 = j(−2·s0) are exact values. Readings of them carry errors da and db, and Kf and Df are the coupling and gap inferred from the readings p1 + da and p2 + db. The variable u = −x/s0 measures the amplitude in steps. The interpolation weights of the two readings are w₁ = u(2 − u) and w₂ = u(u − 1)/2.
-/

open Real

namespace BondPairCouplingGapAndPair

/-- The functional of one bond equals the pair energy −K²/D plus the gap times the squared distance of the amplitude x from −K/D. -/
theorem functional_eq_pair_energy_add_square (K D x jx : ℝ) (hK : 0 < K) (hD : 0 < D) (ejx : jx = 2 * K * x + D * x ^ 2) :
    jx = (-K ^ 2) / D + D * (x + K / D) ^ 2 := by
  subst ejx
  field_simp
  ring

/-- The exact values at amplitudes −s0 and −2·s0 give the coupling as K = (p2 − 4·p1)/(4·s0). -/
theorem coupling_from_two_exact_values (K D s0 p1 p2 : ℝ) (hK : 0 < K) (hD : 0 < D) (hs0 : 0 < s0)
    (ep1 : p1 = 2 * K * (-s0) + D * (-s0) ^ 2)
    (ep2 : p2 = 2 * K * ((-2) * s0) + D * ((-2) * s0) ^ 2) :
    (p2 - 4 * p1) / (4 * s0) = K := by
  subst ep2 ep1
  field_simp
  ring

/-- The exact values at amplitudes −s0 and −2·s0 give the gap as D = (p2 − 2·p1)/(2·s0²). -/
theorem gap_from_two_exact_values (K D s0 p1 p2 : ℝ) (hK : 0 < K) (hD : 0 < D) (hs0 : 0 < s0)
    (ep1 : p1 = 2 * K * (-s0) + D * (-s0) ^ 2)
    (ep2 : p2 = 2 * K * ((-2) * s0) + D * ((-2) * s0) ^ 2) :
    (p2 - 2 * p1) / (2 * s0 ^ 2) = D := by
  subst ep2 ep1
  field_simp
  ring

/-- For exact values with p2 − 2·p1 ≠ 0, the ratio (p2 − 4·p1)/(2(p2 − 2·p1)) equals K/(D·s0), the position of the parabola's minimum measured in steps. -/
theorem minimum_position_from_two_exact_values (K D s0 p1 p2 : ℝ) (hK : 0 < K) (hD : 0 < D) (hs0 : 0 < s0) (hne : 2 * (p2 - 2 * p1) ≠ 0)
    (ep1 : p1 = 2 * K * (-s0) + D * (-s0) ^ 2)
    (ep2 : p2 = 2 * K * ((-2) * s0) + D * ((-2) * s0) ^ 2) :
    (p2 - 4 * p1) / (2 * (p2 - 2 * p1)) = K / (D * s0) := by
  subst ep2 ep1
  grind

/-- For exact values with p2 − 2·p1 ≠ 0, the expression −(p2 − 4·p1)²/(8(p2 − 2·p1)) equals the pair energy −K²/D. -/
theorem pair_energy_from_two_exact_values (K D s0 p1 p2 : ℝ) (hK : 0 < K) (hD : 0 < D) (hs0 : 0 < s0) (hne : 8 * (p2 - 2 * p1) ≠ 0)
    (ep1 : p1 = 2 * K * (-s0) + D * (-s0) ^ 2)
    (ep2 : p2 = 2 * K * ((-2) * s0) + D * ((-2) * s0) ^ 2) :
    (-(p2 - 4 * p1) ^ 2) / (8 * (p2 - 2 * p1)) = (-K ^ 2) / D := by
  subst ep2 ep1
  grind

/-- The coupling inferred from readings with errors da and db has the error Kf − K = (db − 4·da)/(4·s0). -/
theorem coupling_error_from_reading_errors (K D s0 da db p1 p2 Kf : ℝ) (hK : 0 < K) (hD : 0 < D) (hs0 : 0 < s0)
    (ep1 : p1 = 2 * K * (-s0) + D * (-s0) ^ 2)
    (ep2 : p2 = 2 * K * ((-2) * s0) + D * ((-2) * s0) ^ 2)
    (eKf : Kf = (p2 + db - 4 * (p1 + da)) / (4 * s0)) :
    Kf - K = (db - 4 * da) / (4 * s0) := by
  subst eKf ep2 ep1
  field_simp
  ring

/-- The gap inferred from readings with errors da and db has the error Df − D = (db − 2·da)/(2·s0²). -/
theorem gap_error_from_reading_errors (K D s0 da db p1 p2 Df : ℝ) (hK : 0 < K) (hD : 0 < D) (hs0 : 0 < s0)
    (ep1 : p1 = 2 * K * (-s0) + D * (-s0) ^ 2)
    (ep2 : p2 = 2 * K * ((-2) * s0) + D * ((-2) * s0) ^ 2)
    (eDf : Df = (p2 + db - 2 * (p1 + da)) / (2 * s0 ^ 2)) :
    Df - D = (db - 2 * da) / (2 * s0 ^ 2) := by
  subst eDf ep2 ep1
  field_simp
  ring

/-- The functional at amplitude −u·s0 equals w₁·p1 + w₂·p2, the sum of the two exact values with their interpolation weights. -/
theorem functional_eq_interpolation_of_two_exact_values (K D s0 u p1 p2 : ℝ) (hK : 0 < K) (hD : 0 < D) (hs0 : 0 < s0)
    (ep1 : p1 = 2 * K * (-s0) + D * (-s0) ^ 2)
    (ep2 : p2 = 2 * K * ((-2) * s0) + D * ((-2) * s0) ^ 2) :
    2 * K * ((-u) * s0) + D * ((-u) * s0) ^ 2 = u * (2 - u) * p1 + u * (u - 1) / 2 * p2 := by
  subst ep2 ep1
  ring

/-- The sum w₁ + w₂ of the interpolation weights equals u(3 − u)/2. -/
theorem sum_of_interpolation_weights (u : ℝ) :
    u * (2 - u) + u * (u - 1) / 2 = u * (3 - u) / 2 := by
  ring

/-- The sum of the weights, u(3 − u)/2, falls short of 9/8 by exactly (u − 3/2)²/2. -/
theorem nine_eighths_sub_weight_sum_eq_half_square (u : ℝ) :
    9 / 8 - u * (3 - u) / 2 = (u - 3 / 2) ^ 2 / 2 := by
  ring

/-- The difference w₂ − w₁ of the interpolation weights equals u(3u − 5)/2. -/
theorem difference_of_interpolation_weights (u : ℝ) :
    (-u) * (2 - u) + u * (u - 1) / 2 = u * (3 * u - 5) / 2 := by
  ring

end BondPairCouplingGapAndPair
